import Mathlib

/-!
# Energy cost of multiphonon electron capture by an oxide trap

A trap in a gate oxide captures electrons from a conduction band with edge E_C. The total energies before and after capture are parabolas of equal curvature in one classical lattice coordinate, and capture occurs where they cross.

In the theorems, y = E − E_C is the energy of the electron above the band edge, a = E_R is the lattice relaxation energy, and d = E_T − E_C is the height of the trap level E_T above the band edge. Both a and d are assumed positive.

The lattice barrier, measured from the minimum of the empty trap's parabola to the crossing, is taken as given: (a + d − y)²/(4a). The total energy cost of capture, counted from the band edge, is the carrier energy plus this barrier: Φ(y) = y + (a + d − y)²/(4a).
-/

open Real

namespace EnergyCostOfMultiphononElectronCapture

/-- The derivative of the total capture cost Φ with respect to the carrier energy y is 1 − (a + d − y)/(2a). -/
theorem deriv_capture_cost_wrt_carrier_energy (y a d : ℝ) (ha : 0 < a) (hd : 0 < d) :
    deriv (fun y ↦ y + (a + d - y) ^ 2 / (4 * a)) y = 1 - (a + d - y) / (2 * a) := by
  have hder : HasDerivAt (fun y ↦ y + (a + d - y) ^ 2 / (4 * a)) _ y :=
    (hasDerivAt_id' _).fun_add ((((hasDerivAt_id' _).const_sub (a + d)).fun_pow 2).div_const (4 * a))
  rw [hder.deriv]
  ring

/-- The carrier energy plus the lattice barrier equals the trap level d plus the quadratic term (y − (d − a))²/(4a), which is centred on the carrier energy one relaxation energy below the trap level. -/
theorem capture_cost_eq_trap_level_add_square (y a d : ℝ) (ha : 0 < a) (hd : 0 < d) :
    y + (a + d - y) ^ 2 / (4 * a) = d + (y - d + a) ^ 2 / (4 * a) := by
  field_simp
  ring

/-- The lattice barrier for an electron at the band edge, (a + d)²/(4a), minus the trap level d equals (d − a)²/(4a). -/
theorem band_edge_barrier_sub_trap_level_eq_square (a d : ℝ) (ha : 0 < a) (hd : 0 < d) :
    (a + d) ^ 2 / (4 * a) - d = (d - a) ^ 2 / (4 * a) := by
  field_simp
  ring

end EnergyCostOfMultiphononElectronCapture
